import Mathlib

/-!
# End-point signal tail for a parabolic etch-rate profile

A film of uniform thickness on a round wafer of radius Rw is etched at the rate R0 (1 − a r²/Rw²) at distance r from the centre, with 0 < a < 1. The rate does not change as other parts of the wafer clear, and the open area fraction is the same at all radii. The background-corrected product signal follows the total rate of film removal without delay.

Here a is the fractional drop in etch rate from centre to edge, t the time since the start of etching, and t0 the time at which the centre clears. From then until the edge clears, the signal divided by its value before t0 is ((t0/t)² − (1 − a)²)/(1 − (1 − a)²). The end-point trigger fires when this falls to the level sg, 0 < sg < 1; there (t0/t)² = (1 − a)² + sg (1 − (1 − a)²).
-/

open Real

namespace EndPointSignalTailForA

/-- The time derivative of the normalised tail signal is −2 t0²/(a (2 − a) t³). -/
theorem deriv_normalised_tail_signal (a t t0 : ℝ) (ha : 0 < a) (ht : 0 < t) (ht0 : 0 < t0) (hne : 1 - (1 - a) ^ 2 ≠ 0)
    (hne1 : a * (2 - a) * t ^ 3 ≠ 0) :
    deriv (fun t ↦ ((t0 / t) ^ 2 - (1 - a) ^ 2) / (1 - (1 - a) ^ 2)) t = (-2) * t0 ^ 2 / (a * (2 - a) * t ^ 3) := by
  have hder : HasDerivAt (fun t ↦ ((t0 / t) ^ 2 - (1 - a) ^ 2) / (1 - (1 - a) ^ 2)) _ t :=
    ((((hasDerivAt_const _ t0).fun_div (hasDerivAt_id' _) (by positivity)).fun_pow 2).sub_const ((1 - a) ^ 2)).div_const (1 - (1 - a) ^ 2)
  rw [hder.deriv]
  grind

/-- Subtracting sg from the squared time ratio at the trigger, (1 − a)² + sg (1 − (1 − a)²), and dividing by 1 − sg gives (1 − a)², the square of the edge etch rate over the centre etch rate. -/
theorem edge_centre_rate_ratio_sq_from_trigger (a sg : ℝ) (ha : 0 < a) (hsg : 0 < sg) (hne : 1 - sg ≠ 0) :
    ((1 - a) ^ 2 + sg * (1 - (1 - a) ^ 2) - sg) / (1 - sg) = (1 - a) ^ 2 := by
  field_simp
  ring

end EndPointSignalTailForA
